import Mathlib

/-!
# Temperature fluctuations and non-equilibrium Casimir pressure in a liquid film

A liquid film of thickness Ls between stress-free, perfectly heat-conducting plates carries a temperature gradient G across it. Fluctuations obey linearised incompressible hydrodynamics with white thermal noise, constant coefficients and no gravity. Each flow roll couples to one temperature pattern, with in-plane wave number q along x and transverse wave number k = nπ/Ls along z (n = 1, 2, …); xi = z/Ls. The pattern's excess temperature variance is As·q²/(q²+k²)³, where As = k_B·T·G²/(ρ·D_T·(ν+D_T)), with temperature T (t in the theorems), density ρ, thermal diffusivity D_T and kinematic viscosity ν. Summed over in-plane wave vectors and averaged across the film, index n contributes Vₙ = As/(8π·Ls·k²). For isobaric fluctuations, the excess pressure is proportional to the excess variance times B = 1 − c_p′/(α·c_p) + α′/α², with expansion coefficient α, specific heat c_p and primes denoting isobaric temperature derivatives.
-/

open Real

namespace TemperatureFluctuationsAndNonEquilibriumCasimir

/-- The flow roll with v_x = −k·sin(qx)·cos(kz)/√(q²+k²) and v_z = q·cos(qx)·sin(kz)/√(q²+k²) satisfies the incompressibility condition ∂v_x/∂x = −∂v_z/∂z. -/
theorem flow_roll_is_divergence_free (q k x z : ℝ) (hq : 0 < q) (hk : 0 < k) :
    deriv (fun x ↦ (-k) * sin (q * x) * cos (k * z) / √(q ^ 2 + k ^ 2)) x = -deriv (fun z ↦ q * cos (q * x) * sin (k * z) / √(q ^ 2 + k ^ 2)) z := by
  have hder1 : HasDerivAt (fun x ↦ (-k) * sin (q * x) * cos (k * z) / √(q ^ 2 + k ^ 2)) _ x :=
    ((((hasDerivAt_id' _).const_mul q).sin.const_mul (-k)).mul_const (cos (k * z))).div_const (√(q ^ 2 + k ^ 2))
  have hder2 : HasDerivAt (fun z ↦ q * cos (q * x) * sin (k * z) / √(q ^ 2 + k ^ 2)) _ z :=
    (((hasDerivAt_id' _).const_mul k).sin.const_mul (q * cos (q * x))).div_const (√(q ^ 2 + k ^ 2))
  rw [hder1.deriv, hder2.deriv]
  ring

/-- At q = k/√2, the wave-number factor q²/(q²+k²)³ of the excess temperature variance equals 4/(27k⁴). -/
theorem wave_number_factor_at_k_div_sqrt_two (k : ℝ) (hk : 0 < k) :
    (k / √2) ^ 2 / ((k / √2) ^ 2 + k ^ 2) ^ 3 = 4 / (27 * k ^ 4) := by
  grind

/-- At q = k/√2, the excess temperature variance As·q²/(q²+k²)³ of a pattern equals As/(2k⁴)·(2/3)³. -/
theorem excess_variance_at_k_div_sqrt_two (k As : ℝ) (hk : 0 < k) (hAs : 0 < As) :
    As * (k / √2) ^ 2 / ((k / √2) ^ 2 + k ^ 2) ^ 3 = As / (2 * k ^ 4) * (2 / 3) ^ 3 := by
  grind

/-- With k = nπ/Ls, the contribution Vₙ = As/(8π·Ls·k²) to the film-averaged excess temperature variance equals As·Ls/(8π³n²). -/
theorem variance_contribution_linear_in_thickness (As Ls n : ℝ) (hAs : 0 < As) (hLs : 0 < Ls) (hn : 0 < n) :
    As / (8 * π * Ls * (n * π / Ls) ^ 2) = As * Ls / (8 * π ^ 3 * n ^ 2) := by
  field_simp

/-- The excess variance profile written as 2V₁·(π²/2)·xi·(1 − xi), with V₁ = As·Ls/(8π³), simplifies to As·Ls/(8π)·xi·(1 − xi). -/
theorem parabolic_variance_profile_prefactor (As Ls xi : ℝ) (hAs : 0 < As) (hLs : 0 < Ls) (hxi : 0 < xi) :
    2 * As * Ls / (8 * π ^ 3) * π ^ 2 / 2 * xi * (1 - xi) = As * Ls / (8 * π) * xi * (1 - xi) := by
  field_simp

/-- The ideal-gas expansion coefficient α = 1/t satisfies −α′·t² = 1 at every positive temperature t, that is, α′/α² = −1. -/
theorem ideal_gas_expansion_coefficient_identity (t : ℝ) (ht : 0 < t) :
    (-deriv (fun t ↦ 1 / t) t) * t ^ 2 = 1 := by
  have hder : HasDerivAt (fun t ↦ 1 / t) _ t :=
    (hasDerivAt_const _ 1).fun_div (hasDerivAt_id' _) (by positivity)
  rw [hder.deriv]
  field_simp
  ring

end TemperatureFluctuationsAndNonEquilibriumCasimir
